import Mathlib

/-!
# Spin eigenvalues on coupling one more electron

Genealogical (Kotani) spin functions are built by coupling electrons of spin ½ one at a time. Spins are measured in units of ħ. Let Ŝₖ be the spin of the first k electrons and ŝₖ the spin of electron k, so that Ŝₖ² = Ŝₖ₋₁² + 3/4 + 2 Ŝₖ₋₁·ŝₖ. The symbol j is the spin quantum number of the first k − 1 electrons, treated in the theorems as a positive real number. Thus j(j + 1) is the eigenvalue of Ŝₖ₋₁², and 3/4 is that of ŝₖ². The coupling term 2 Ŝₖ₋₁·ŝₖ has the eigenvalue j for an up step and −j − 1 for a down step; these values are taken as premises. The theorems are the algebraic steps that bring the sum of the three contributions into the form S(S + 1), where S is the new spin quantum number.
-/

open Real

namespace SpinEigenvaluesOnCouplingOneMore

/-- For an up step, adding the coupling eigenvalue j to j(j + 1) + 3/4 gives (j + 1/2)(j + 3/2), which is S(S + 1) with S = j + 1/2. -/
theorem up_step_spin_squared_sum (j : ℝ) (hj : 0 < j) :
    j * (j + 1) + 3 / 4 + j = (j + 1 / 2) * (j + 3 / 2) := by
  ring

/-- For a down step, adding the coupling eigenvalue −j − 1 to j(j + 1) + 3/4 gives (j − 1/2)(j + 1/2), which is S(S + 1) with S = j − 1/2. -/
theorem down_step_spin_squared_sum (j : ℝ) (hj : 0 < j) :
    j * (j + 1) + 3 / 4 - j - 1 = (j - 1 / 2) * (j + 1 / 2) := by
  ring

end SpinEigenvaluesOnCouplingOneMore
